import Mathlib

/-!
# Charged sheet and metal slab in a periodic cell with uniform background

A plane sheet with uniform charge s per area lies at z = 0 and repeats with period L along its normal. A uniform background of charge density −s/L makes each cell neutral, and the potential is periodic, with its zero at the cell average. The permittivity is ep, and z is the position along the normal. Between neighbouring sheets (0 < z < L) the field is s/(2·ep)·(1 − 2z/L) and the potential is s·L/(12·ep) − s/(2·ep)·(z − z²/L). The electrostatic energy per area of one cell is s²·L/(24·ep).

For the slab, the sheet is replaced by a conductor of thickness d < L with zero averaged field inside, so that L − d is the width of the vacuum. The charge s is held fixed when L changes.
-/

open Real

namespace ChargedSheetAndMetalSlabIn

/-- The derivative of the field between the sheets with respect to z is −s/(ep·L), the background charge density divided by the permittivity. -/
theorem deriv_field_eq_background_density_div_permittivity (s ep L z : ℝ) (hs : 0 < s) (hep : 0 < ep) (hL : 0 < L) (hz : 0 < z) :
    deriv (fun z ↦ s / (2 * ep) * (1 - 2 * z / L)) z = (-s) / (ep * L) := by
  have hder : HasDerivAt (fun z ↦ s / (2 * ep) * (1 - 2 * z / L)) _ z :=
    ((((hasDerivAt_id' _).const_mul 2).div_const L).const_sub 1).const_mul (s / (2 * ep))
  rw [hder.deriv]
  ring

/-- The field expression at z = 0 minus its value at z = L is s/ep. By periodicity this is the jump of the field across a sheet. -/
theorem field_jump_across_sheet (s ep L : ℝ) (hs : 0 < s) (hep : 0 < ep) (hL : 0 < L) :
    s / (2 * ep) * (1 - 2 * 0 / L) - s / (2 * ep) * (1 - 2 * L / L) = s / ep := by
  field_simp
  ring

/-- The derivative of the energy per area with respect to the sheet charge s, at fixed L, equals the potential at the sheet relative to the cell average. -/
theorem deriv_energy_wrt_charge_eq_sheet_potential (s ep L : ℝ) (hs : 0 < s) (hep : 0 < ep) (hL : 0 < L) :
    deriv (fun s ↦ s ^ 2 * L / (24 * ep)) s = s * L / (12 * ep) - s / (2 * ep) * (0 - 0 ^ 2 / L) := by
  have hder : HasDerivAt (fun s ↦ s ^ 2 * L / (24 * ep)) _ s :=
    (((hasDerivAt_id' _).fun_pow 2).mul_const L).div_const (24 * ep)
  rw [hder.deriv]
  ring

/-- The energy per area of the uniform-strength field s/(2·ep) of a lone sheet, counted over a total length L, is three times the energy per area of a cell with background. -/
theorem lone_sheet_energy_eq_three_times_cell_energy (s ep L : ℝ) (hs : 0 < s) (hep : 0 < ep) (hL : 0 < L) :
    ep / 2 * (s / (2 * ep)) ^ 2 * L = 3 * s ^ 2 * L / (24 * ep) := by
  field_simp
  ring

/-- The factor (L − d)²/L, to which the potential drop from the slab surface to mid-cell is proportional, equals L − 2d + d²/L. -/
theorem slab_potential_drop_factor_expansion (L d : ℝ) (hL : 0 < L) (hd : 0 < d) :
    (L - d) ^ 2 / L = L - 2 * d + d ^ 2 / L := by
  field_simp
  ring

/-- The factor (L − d)³/L², to which the energy per area of the cell with the slab is proportional, equals L − 3d + 3d²/L − d³/L². -/
theorem slab_energy_factor_expansion (L d : ℝ) (hL : 0 < L) (hd : 0 < d) :
    (L - d) ^ 3 / L ^ 2 = L - 3 * d + 3 * d ^ 2 / L - d ^ 3 / L ^ 2 := by
  field_simp
  ring

end ChargedSheetAndMetalSlabIn
